import Mathlib

/-!
# Vapour condensing on a cold plate: calculus steps in three models

A cold plate warms as saturated vapour condenses on both faces. Deficits are measured below the vapour temperature; masses and heat capacities are per face area.

Model 1: a uniform-temperature plate carries a growing film that stores no heat; u is condensed mass divided by its final value.

Model 2: the plate has half-thickness aa, conductivity kk and constant vapour-to-face conductance Hs; x is distance from the midplane, and rc is density × specific heat × initial deficit.

Model 3: a uniform-temperature plate has deficit y, initial deficit Dz and half-plate heat capacity Cz. Condensate leaves at once with deficit βy, β constant; bc is β times the liquid's specific heat, and Ls is the latent heat.
-/

open Real

namespace VapourCondensingOnAColdPlate

/-- For u > 0 and u ≠ 1, the expression −u − ln(1 − u), which is the scaled time in the growing-film model, has derivative u/(1 − u) with respect to u. -/
theorem growing_film_scaled_time_derivative (u : ℝ) (hu : 0 < u) (hne : 1 - u ≠ 0) :
    deriv (fun u ↦ (-u) - log (1 - u)) u = u / (1 - u) := by
  have hder : HasDerivAt (fun u ↦ (-u) - log (1 - u)) _ u :=
    (hasDerivAt_id' _).fun_neg.fun_sub (((hasDerivAt_id' _).const_sub 1).log hne)
  rw [hder.deriv]
  field_simp
  ring

/-- The parabolic profile of the time-integrated deficit, Θ(x) = rc·aa/Hs + rc·(aa² − x²)/(2·kk), satisfies the heat-transfer condition at the face: −kk·Θ′(aa) = Hs·Θ(aa). -/
theorem time_integrated_deficit_satisfies_face_condition (Hs rc aa kk : ℝ) (hHs : 0 < Hs) (hrc : 0 < rc) (haa : 0 < aa) (hkk : 0 < kk) :
    (-kk) * deriv (fun x ↦ rc * aa / Hs + rc * (aa ^ 2 - x ^ 2) / (2 * kk)) aa = Hs * (rc * aa / Hs + rc * (aa ^ 2 - aa ^ 2) / (2 * kk)) := by
  have hder : HasDerivAt (fun x ↦ rc * aa / Hs + rc * (aa ^ 2 - x ^ 2) / (2 * kk)) _ aa :=
    (((((hasDerivAt_id' _).fun_pow 2).const_sub (aa ^ 2)).const_mul rc).div_const (2 * kk)).const_add (rc * aa / Hs)
  rw [hder.deriv]
  field_simp
  ring

/-- With draining condensate, the condensed mass m(y) = (Cz/bc)·ln((Ls + bc·Dz)/(Ls + bc·y)) has derivative −Cz/(Ls + bc·y) with respect to the plate's deficit y, for y > 0. -/
theorem draining_condensed_mass_derivative_wrt_deficit (y Ls Cz bc Dz : ℝ) (hy : 0 < y) (hLs : 0 < Ls) (hCz : 0 < Cz) (hbc : 0 < bc)
    (hDz : 0 < Dz) :
    deriv (fun y ↦ Cz / bc * log ((Ls + bc * Dz) / (Ls + bc * y))) y = (-Cz) / (Ls + bc * y) := by
  have hder : HasDerivAt (fun y ↦ Cz / bc * log ((Ls + bc * Dz) / (Ls + bc * y))) _ y :=
    (((hasDerivAt_const _ (Ls + bc * Dz)).fun_div (((hasDerivAt_id' _).const_mul bc).const_add Ls) (by positivity)).log (by positivity)).const_mul (Cz / bc)
  rw [hder.deriv]
  field_simp
  ring

end VapourCondensingOnAColdPlate
